import Mathlib

/-!
# Two-Electron Uptake at an Electrode and the Case of Identical Sites

A molecule takes up two electrons in succession, passing from the oxidized form O through the intermediate I to the reduced form R. All three forms share one uniform phase with constant activity coefficients, and both steps are in equilibrium with the electrode. The scaled potential is x = F(E − E₀)/(RT), where E is the electrode potential and E₀ the mean of the two formal reduction potentials. The symbol s is the square root of the equilibrium constant of O + R ⇌ 2 I. The mean number of electrons taken up per molecule, counted from O, is nbar, and Q is the ratio of electrons still missing to electrons taken up. For a molecule with two identical, independent sites, q1 is the probability that a given site holds an electron, and E₀ equals the formal potential of a single site.
-/

open Real

namespace TwoElectronUptakeAtAnElectrode

/-- For two identical, independent sites, the squared fraction of molecules with one electron, divided by the product of the fractions with none and with two, equals 4 at every potential. -/
theorem comproportionation_constant_of_identical_independent_sites (x q1 : ℝ) (hne : (1 - q1) ^ 2 * q1 ^ 2 ≠ 0) (eq1 : q1 = 1 / (1 + exp x)) :
    (2 * q1 * (1 - q1)) ^ 2 / ((1 - q1) ^ 2 * q1 ^ 2) = 4 := by
  subst eq1
  field_simp
  ring

/-- If the mean number of electrons taken up per molecule is (s + 2e⁻ˣ)/(s + 2 cosh x), then the ratio of electrons still missing to electrons taken up is (s + 2eˣ)/(s + 2e⁻ˣ). -/
theorem missing_to_taken_up_electron_ratio (x s Q nbar : ℝ) (hs : 0 < s) (eQ : Q = (s + 2 * exp x) / (s + 2 * exp (-x)))
    (enbar : nbar = (s + 2 * exp (-x)) / (s + 2 * cosh x)) :
    (2 - nbar) / nbar = Q := by
  subst enbar eQ
  simp only [Real.sinh_eq, Real.cosh_eq, Real.tanh_eq_sinh_div_cosh]
  field_simp
  ring

/-- For s = 2, the value for two identical, independent sites, the ratio of electrons still missing to electrons taken up simplifies to eˣ, as in the Nernst equation for one electron. -/
theorem electron_ratio_eq_exp_for_identical_independent_sites (x : ℝ) :
    (2 + 2 * exp x) / (2 + 2 * exp (-x)) = exp x := by
  simp only [Real.exp_add, Real.exp_sub, Real.exp_neg]
  field_simp
  ring

end TwoElectronUptakeAtAnElectrode
